import Mathlib

/-!
# Anisotropy in the dispersion attraction of linear molecules: static value and frequency dependence

Two identical linear molecules, such as H₂, at distance R have dispersion energy −W/R⁶ in atomic units. A molecule's relative anisotropy is κ = (α∥ − α⊥)/(α∥ + 2α⊥), where α∥ and α⊥ are its polarizabilities along and across the axis at imaginary frequency i·w. The static value of κ is ks.

Wrongly taking κ = ks at all frequencies gives W = C₆(1 − ks) for the crossed geometry and W = C₆(1 + ks/2 − 3ks²/2) for the T-shaped geometry, where C₆ is the isotropic dispersion coefficient.

In a model with N electrons and one resonance per direction, α∥ = N/(p² + w²) and α⊥ = N/(q² + w²), where p and q are the parallel and perpendicular resonance frequencies. The factor N cancels in κ.
-/

open Real

namespace AnisotropyInTheDispersionAttractionOf

/-- For the expressions obtained by wrongly using a positive static anisotropy ks at all frequencies, five times the crossed attraction minus twice the T-shaped attraction equals 3(1 − ks)², in units of C₆. -/
theorem crossed_t_shaped_combination_with_static_anisotropy (ks : ℝ) (hks : 0 < ks) :
    5 * (1 - ks) - 2 * (1 + ks / 2 - 3 * ks ^ 2 / 2) = 3 * (1 - ks) ^ 2 := by
  ring

/-- With one resonance per direction and positive w, p and q, the relative anisotropy at imaginary frequency i·w equals its static value divided by 1 + 3w²/(q² + 2p²). -/
theorem single_resonance_anisotropy_is_lorentzian (w p q : ℝ) (hw : 0 < w) (hp : 0 < p) (hq : 0 < q) :
    (1 / (p ^ 2 + w ^ 2) - 1 / (q ^ 2 + w ^ 2)) / (1 / (p ^ 2 + w ^ 2) + 2 / (q ^ 2 + w ^ 2)) = (1 / p ^ 2 - 1 / q ^ 2) / (1 / p ^ 2 + 2 / q ^ 2) / (1 + 3 * w ^ 2 / (q ^ 2 + 2 * p ^ 2)) := by
  field_simp
  ring

end AnisotropyInTheDispersionAttractionOf
